import Mathlib

/-!
# Constraint counting and the stiffness of hydrogenated amorphous carbon

In a three-dimensional covalent network, each bond length is one constraint shared by two atoms. An atom with r ≥ 2 bonds adds 2r − 3 angular constraints, a one-fold atom none. x1 to x4 are the fractions of atoms with one to four bonds. The counted floppy fraction is 1 minus a third of the constraints per atom.

In a carbon film, hm is the atomic fraction of one-fold hydrogen; a fraction sm of the carbon is fourfold, the rest threefold. Young's modulus is assumed to be km times the excess of constraints per atom over 3. Against hm it has intercept Am and slope −Bm; its zero is the threshold. In the derivative by hm, hm is the threshold value. For measured hydrogen fractions, the intercept is a and the slope −b; true fractions are 1 + u times the measured ones.
-/

open Real

namespace ConstraintCountingAndTheStiffnessOf

/-- For a network of one- to fourfold atoms, the length and angle constraints add up to 5/2 of the mean coordination, minus three times the sum of the fractions, plus the fraction of one-fold atoms. -/
theorem constraints_per_atom_from_mean_coordination (x1 x2 x3 x4 : ℝ) (hx1 : 0 < x1) (hx2 : 0 < x2) (hx3 : 0 < x3) (hx4 : 0 < x4) :
    x1 / 2 + x2 * (1 + 1) + x3 * (3 / 2 + 3) + x4 * (2 + 5) = 5 * (x1 + 2 * x2 + 3 * x3 + 4 * x4) / 2 - 3 * (x1 + x2 + x3 + x4) + x1 := by
  ring

/-- The counted floppy fraction is zero when the mean coordination equals 12/5 − (2/5) x1. -/
theorem floppy_fraction_zero_at_threshold_coordination (x1 : ℝ) (hx1 : 0 < x1) :
    2 - 5 * (12 / 5 - 2 * x1 / 5) / 6 - x1 / 3 = 0 := by
  ring

/-- Attaching a one-fold atom to an atom with r bonds raises the number of constraints by 3. -/
theorem attaching_onefold_atom_adds_three_constraints (r : ℝ) (hr : 0 < r) :
    (r + 1) / 2 + 2 * (r + 1) - 3 + 1 / 2 - (r / 2 + 2 * r - 3) = 3 := by
  ring

/-- With the assumed elastic law, Young's modulus of the film is the straight line Am − Bm hm in the hydrogen fraction. -/
theorem modulus_linear_in_hydrogen_fraction (hm sm km Am Bm : ℝ) (hhm : 0 < hm) (hsm : 0 < sm) (hkm : 0 < km)
    (eAm : Am = km * (3 + 5 * sm) / 2) (eBm : Bm = km * (8 + 5 * sm) / 2) :
    km * (hm / 2 + (1 - hm) * (9 * (1 - sm) / 2 + 7 * sm) - 3) = Am - Bm * hm := by
  subst eBm eAm
  ring

/-- The elastic constant km is 2/5 of the difference Bm − Am. -/
theorem elastic_constant_from_line_coefficients (sm km Am Bm : ℝ) (hsm : 0 < sm) (hkm : 0 < km) (eAm : Am = km * (3 + 5 * sm) / 2)
    (eBm : Bm = km * (8 + 5 * sm) / 2) :
    2 * (Bm - Am) / 5 = km := by
  subst eBm eAm
  ring

/-- The fourfold fraction of the carbon atoms is Am / (Bm − Am) − 3/5. -/
theorem fourfold_fraction_from_line_coefficients (sm km Am Bm : ℝ) (hsm : 0 < sm) (hkm : 0 < km) (hne : Bm - Am ≠ 0)
    (eAm : Am = km * (3 + 5 * sm) / 2) (eBm : Bm = km * (8 + 5 * sm) / 2) :
    Am / (Bm - Am) - 3 / 5 = sm := by
  subst eBm eAm
  field_simp
  ring

/-- At the hydrogen fraction Am / Bm, where the modulus line crosses zero, the mean coordination of the film is 12/5 minus 2/5 of (3 + 5 sm) / (8 + 5 sm). -/
theorem mean_coordination_at_threshold_composition (sm km Am Bm : ℝ) (hsm : 0 < sm) (hkm : 0 < km) (eAm : Am = km * (3 + 5 * sm) / 2)
    (eBm : Bm = km * (8 + 5 * sm) / 2) :
    (1 - Am / Bm) * (3 + sm) + Am / Bm = 12 / 5 - 2 * (3 + 5 * sm) / (8 + 5 * sm) / 5 := by
  subst eBm eAm
  field_simp
  ring

/-- The derivative of the fourfold fraction, written as hm / (1 − hm) − 3/5, with respect to the threshold hydrogen fraction hm is 1 / (1 − hm)². -/
theorem deriv_fourfold_fraction_by_threshold_composition (hm : ℝ) (hhm : 0 < hm) (hne : 1 - hm ≠ 0) (hne1 : (1 - hm) ^ 2 ≠ 0) :
    deriv (fun hm ↦ hm / (1 - hm) - 3 / 5) hm = 1 / (1 - hm) ^ 2 := by
  have hder : HasDerivAt (fun hm ↦ hm / (1 - hm) - 3 / 5) _ hm :=
    ((hasDerivAt_id' _).fun_div ((hasDerivAt_id' _).const_sub 1) hne).sub_const (3 / 5)
  rw [hder.deriv]
  ring

/-- The derivative of the fourfold fraction, taken without its constant term −3/5, with respect to the relative calibration error u of the hydrogen fractions is (a/b) / (1 − a/b)² at u = 0. -/
theorem deriv_fourfold_fraction_by_hydrogen_calibration_error (a b : ℝ) (ha : 0 < a) (hb : 0 < b) (hne : b / (1 + 0) - a ≠ 0)
    (hne1 : (1 - a / b) ^ 2 ≠ 0) :
    deriv (fun u ↦ a / (b / (1 + u) - a)) 0 = a / b / (1 - a / b) ^ 2 := by
  have hder : HasDerivAt (fun u ↦ a / (b / (1 + u) - a)) _ 0 :=
    (hasDerivAt_const _ a).fun_div (((hasDerivAt_const _ b).fun_div ((hasDerivAt_id' _).const_add 1) (by positivity)).sub_const a) (by positivity)
  rw [hder.deriv]
  field_simp
  ring

end ConstraintCountingAndTheStiffnessOf
